import Mathlib

/-!
# Angular-momentum factors in the relativistic hyperfine constant

A weakly bound valence electron obeys the Dirac equation in a central potential. The nucleus is a point charge Ze and a point magnetic dipole, treated to first order. Near it, screening and binding energy are neglected. The hyperfine constant is then proportional to κ(2κ−1)/[j(j+1)] and to 1/[γ(4γ²−1)]. Here l and j are the electron's orbital and total angular momentum quantum numbers, κ = l for j = l−1/2, κ = −(l+1) for j = l+1/2, and γ = √((j+1/2)²−(Zα)²), with α the fine-structure constant. The nonrelativistic limit replaces γ by j+1/2. The ratio of the relativistic to the nonrelativistic constant, at equal outer amplitude, is the Casimir–Racah factor. The theorems are algebraic identities in real variables: k stands for |κ| = j+1/2, so that k²−1/4 = j(j+1), and jj stands for j.
-/

open Real

namespace AngularMomentumFactorsInTheRelativistic

/-- For j = l−1/2, where κ = k and l = k, the factor κ(2κ−1)/[j(j+1)] equals 4k/(2l+1), provided k > 0 and j(j+1) ≠ 0. -/
theorem angular_factor_for_positive_kappa (k : ℝ) (hk : 0 < k) (hne : k ^ 2 - 1 / 4 ≠ 0) :
    k * (2 * k - 1) / (k ^ 2 - 1 / 4) = 4 * k / (2 * k + 1) := by
  grind

/-- For j = l+1/2, where κ = −k and l = k−1, the factor κ(2κ−1)/[j(j+1)] equals 4k/(2l+1), provided k > 0 and both denominators are nonzero. -/
theorem angular_factor_for_negative_kappa (k : ℝ) (hk : 0 < k) (hne : k ^ 2 - 1 / 4 ≠ 0) (hne1 : 2 * (k - 1) + 1 ≠ 0) :
    (-k) * ((-2) * k - 1) / (k ^ 2 - 1 / 4) = 4 * k / (2 * (k - 1) + 1) := by
  grind

/-- At the nonrelativistic value γ = j+1/2, with j > 0, the expression γ(4γ²−1) equals 4j(j+1/2)(j+1), the numerator of the Casimir–Racah factor. -/
theorem casimir_racah_denominator_at_nonrelativistic_gamma (jj : ℝ) (hjj : 0 < jj) :
    (jj + 1 / 2) * (4 * (jj + 1 / 2) ^ 2 - 1) = 4 * jj * (jj + 1 / 2) * (jj + 1) := by
  ring

end AngularMomentumFactorsInTheRelativistic
